import Mathlib

/-!
# Drain current and transconductance of a three-sheet transistor with series resistance

An n-channel transistor has three identical sheets in parallel. The mobile charge is linear in the local overdrive, and the mobility, uniform along the channel, is μ₀/(1 + θ₀v). Source and drain have equal, constant series resistances.

The drain voltage d is measured between the outer terminals and held fixed. v is the gate voltage (from the outer source terminal) minus the threshold voltage minus d/2, which equals the mean overdrive of the two channel ends. r is the sum of the source and drain resistances, and cur is the drain current. b = 3μ₀c/L is the gain factor, with c the gate capacitance per unit length of one sheet and L the channel length.

In the first two theorems t is the mobility attenuation coefficient θ₀. In the last, t is the total coefficient θ₀ + b·r, and w is the gate-voltage step to either side of v.
-/

open Real

namespace DrainCurrentAndTransconductanceOfA

/-- The explicit drain current b·d·v/(1 + (t + b·r)·v) satisfies the channel current law in which the voltage across the channel is the drain voltage minus the drop cur·r over the series resistance. -/
theorem drain_current_satisfies_channel_law_with_series_resistance (b d v t r cur : ℝ) (hb : 0 < b) (hd : 0 < d) (hv : 0 < v) (ht : 0 < t) (hr : 0 < r)
    (ecur : cur = b * d * v / (1 + (t + b * r) * v)) :
    b * v * (d - cur * r) / (1 + t * v) = cur := by
  subst ecur
  field_simp
  ring

/-- The derivative of the drain current with respect to v at fixed drain voltage, which is the transconductance, equals b·d/(1 + (t + b·r)·v)². -/
theorem transconductance_eq_deriv_of_drain_current (b d v t r : ℝ) (hb : 0 < b) (hd : 0 < d) (hv : 0 < v) (ht : 0 < t) (hr : 0 < r) :
    deriv (fun v ↦ b * d * v / (1 + (t + b * r) * v)) v = b * d / (1 + (t + b * r) * v) ^ 2 := by
  have hder : HasDerivAt (fun v ↦ b * d * v / (1 + (t + b * r) * v)) _ v :=
    ((hasDerivAt_id' _).const_mul (b * d)).fun_div (((hasDerivAt_id' _).const_mul (t + b * r)).const_add 1) (by positivity)
  rw [hder.deriv]
  ring

/-- For the drain current divided by b·d, the symmetric difference quotient between v − w and v + w equals 1/((1 + t·v)² − t²·w²), provided that 1 + t·(v − w) and this denominator are nonzero. -/
theorem central_difference_of_scaled_drain_current (v t w : ℝ) (hv : 0 < v) (ht : 0 < t) (hw : 0 < w) (hne : 1 + t * (v - w) ≠ 0)
    (hne1 : (1 + t * v) ^ 2 - t ^ 2 * w ^ 2 ≠ 0) :
    ((v + w) / (1 + t * (v + w)) - (v - w) / (1 + t * (v - w))) / (2 * w) = 1 / ((1 + t * v) ^ 2 - t ^ 2 * w ^ 2) := by
  grind

end DrainCurrentAndTransconductanceOfA
